import Mathlib

/-!
# Peak, Valley and Power Scale of a Cubic Resonant-Tunnelling Diode

A resonant-tunnelling diode is biased midway between its current peak and its valley. Its current is assumed to follow I = −al·v + be·v³ at every instant, where v and I are the departures of voltage and current from their bias values, I is counted positive into the diode, and al and be are positive. The peak lies at v = −√(al/(3·be)) and the valley at v = +√(al/(3·be)). The peak current minus the valley current is di, and the valley voltage minus the peak voltage is dv, so that al = 3·di/(2·dv) and be = 2·di/dv³. For a sinusoidal v, the largest period-averaged power the diode can deliver is al²/(6·be).
-/

open Real

namespace PeakValleyAndPowerScaleOf

/-- For the cubic characteristic, the current at v = −√(al/(3·be)) minus the current at v = +√(al/(3·be)) equals 2·al/3 times the voltage between these two points. -/
theorem peak_valley_current_difference_of_cubic (al be : ℝ) (hal : 0 < al) (hbe : 0 < be) :
    (-al) * (-√(al / (3 * be))) + be * (-√(al / (3 * be))) ^ 3 - ((-al) * √(al / (3 * be)) + be * (√(al / (3 * be))) ^ 3) = 2 * al / 3 * 2 * √(al / (3 * be)) := by
  grind

/-- With al = 3·di/(2·dv) and be = 2·di/dv³ inserted, the power expression al²/(6·be) equals (3/16)·di·dv. -/
theorem power_expression_eq_three_sixteenths_di_dv (di dv : ℝ) (hdi : 0 < di) (hdv : 0 < dv) :
    (3 * di / (2 * dv)) ^ 2 / (6 * 2 * di / dv ^ 3) = 3 * di * dv / 16 := by
  field_simp
  ring

end PeakValleyAndPowerScaleOf
